import Mathlib

/-!
# Coherent and incoherent neutron scattering from nuclear spin and species disorder

Neutrons scatter once from fixed nuclei with real scattering lengths, in the Born approximation. Spins are unpolarised, and sites are independent and identically distributed. The coherent cross section is 4π times the squared mean length; the incoherent one is 4π times its variance.

For one isotope of nuclear spin w, the lengths b₊ and b₋ belong to total spin w + 1/2 and w − 1/2. With ρ = b₋/b₊, the coherent-to-incoherent ratio is (w + 1 + wρ)²/[w(w + 1)(1 − ρ)²].

In a random mixture, u1 is the host's spin-averaged scattering length, u2 is the length of a spinless second species, and y is that species' fraction of sites. The phase difference between two sites at r₁ and r₂ is x = Q·(r₁ − r₂), with Q the wave-vector transfer. The mixture identities omit the host's spin variance, which contributes separately.
-/

open Real

namespace CoherentAndIncoherentNeutronScatteringFrom

/-- For nuclear spin w > 0 and equal and opposite scattering lengths (ρ = −1), the ratio of the coherent to the incoherent cross section is 1/[4w(w + 1)]. -/
theorem coherent_to_incoherent_ratio_for_opposite_lengths (w : ℝ) (hw : 0 < w) (hne : w * (w + 1) * (1 - (-1)) ^ 2 ≠ 0) :
    (w + 1 + w * (-1)) ^ 2 / (w * (w + 1) * (1 - (-1)) ^ 2) = 1 / (4 * w * (w + 1)) := by
  ring

/-- The intensity from two sites, averaged over their occupation by the two species, equals the squared mean length times the interference factor 2 + 2 cos x, plus twice the species variance y(1 − y)(u1 − u2)², which does not depend on the phase. -/
theorem two_site_intensity_splits_into_coherent_and_species_terms (u1 u2 x y : ℝ) (hy : 0 < y) :
    (1 - y) ^ 2 * u1 ^ 2 * (2 + 2 * cos x) + 2 * y * (1 - y) * (u1 ^ 2 + u2 ^ 2 + 2 * u1 * u2 * cos x) + y ^ 2 * u2 ^ 2 * (2 + 2 * cos x) = ((1 - y) * u1 + y * u2) ^ 2 * (2 + 2 * cos x) + 2 * y * (1 - y) * (u1 - u2) ^ 2 := by
  ring

/-- For u1 ≠ u2, at the fraction u1/(u1 − u2) of the second species, where the mean scattering length vanishes, the concentration-weighted mean of u1² and u2² equals −u1·u2. -/
theorem species_mean_square_length_at_coherent_null (u1 u2 : ℝ) (hne : u1 - u2 ≠ 0) :
    (1 - u1 / (u1 - u2)) * u1 ^ 2 + u1 / (u1 - u2) * u2 ^ 2 = (-u1) * u2 := by
  field_simp
  ring

end CoherentAndIncoherentNeutronScatteringFrom
